import Mathlib

/-!
# Variance of the dopant number in a four-cell silicon fin

Arsenic atoms hop independently, without loss, between the 2×2 cells of a silicon fin with reflecting walls, at rate w per neighbour. They start in two source cells; n counts those in the upper extension cell. At time t, tau = wt, and a (also aT) is the crossing probability of being in the opposite half along one direction. pone and ptwo are the probabilities of being counted for atoms starting in the upper and lower source cell, respectively. Source A has one atom per source cell, B two randomly placed atoms, C a randomly placed Poisson number averaging two. Each gives mean count a. The variance of n is varA for A, varB for B and a for C; FA is A's Fano factor (variance/mean). For a bound pair, which violates independence, p is the probability that both atoms are counted.
-/

open Real

namespace VarianceOfTheDopantNumberIn

/-- The crossing probability aT = (1 − exp(−2 tau))/2 has derivative 1 − 2 aT with respect to tau. -/
theorem crossing_probability_rate_equation (tau aT : ℝ) (htau : 0 < tau) (eaT : aT = (1 - exp ((-2) * tau)) / 2) :
    deriv (fun tau ↦ (1 - exp ((-2) * tau)) / 2) tau = 1 - 2 * aT := by
  subst eaT
  have hder : HasDerivAt (fun tau ↦ (1 - exp ((-2) * tau)) / 2) _ tau :=
    (((hasDerivAt_id' _).const_mul (-2)).exp.const_sub 1).div_const 2
  rw [hder.deriv]
  ring

/-- The probabilities pone = a(1 − a) and ptwo = a² of being in the upper extension cell add up to the crossing probability a. -/
theorem occupation_probabilities_sum_to_crossing_probability (a pone ptwo : ℝ) (ha : 0 < a) (epone : pone = a * (1 - a)) (eptwo : ptwo = a ^ 2) :
    pone + ptwo = a := by
  subst eptwo epone
  ring

/-- For a bound pair with p > 0, the variance 4p − (2p)² divided by the mean 2p equals 2(1 − p). -/
theorem fano_factor_bound_pair (p : ℝ) (hp : 0 < p) :
    (4 * p - (2 * p) ^ 2) / (2 * p) = 2 * (1 - p) := by
  field_simp
  ring

end VarianceOfTheDopantNumberIn
